import Mathlib

/-!
# Steps to the dipole elements and oscillator strengths of an infinite square well

An electron of constant effective mass M moves between two hard walls a distance L apart. Its states are sines that vanish at the walls, with energies ħ²π²n²/(2ML²). A transition leads from subband n to subband m, where n and m are positive integers and n + m is odd. The dipole element is the matrix element of the position between the two states. The oscillator strength is 2M/ħ² times the energy of subband m minus that of subband n, times the squared dipole element. In the integrals for the dipole element, u is the distance from the left wall, and k is the wave number of a cosine, π|m − n|/L or π(m + n)/L.
-/

open Real

namespace StepsToTheDipoleElementsAnd

/-- The derivative of u sin(ku)/k + cos(ku)/k² with respect to the position u is u cos(ku), the integrand in the dipole element. -/
theorem deriv_antiderivative_position_mul_cos (u k : ℝ) (hu : 0 < u) (hk : 0 < k) :
    deriv (fun u ↦ u * sin (k * u) / k + cos (k * u) / k ^ 2) u = u * cos (k * u) := by
  have hder : HasDerivAt (fun u ↦ u * sin (k * u) / k + cos (k * u) / k ^ 2) _ u :=
    (((hasDerivAt_id' _).fun_mul ((hasDerivAt_id' _).const_mul k).sin).div_const k).fun_add (((hasDerivAt_id' _).const_mul k).cos.div_const (k ^ 2))
  rw [hder.deriv]
  field_simp
  ring

/-- The difference 1/(m − n)² − 1/(m + n)², to which the dipole element is proportional, equals 4nm/(m² − n²)². -/
theorem dipole_inverse_square_difference (n m : ℝ) (hn : 0 < n) (hm : 0 < m) (hne : (m - n) ^ 2 ≠ 0)
    (hne1 : (m ^ 2 - n ^ 2) ^ 2 ≠ 0) :
    1 / (m - n) ^ 2 - 1 / (m + n) ^ 2 = 4 * n * m / (m ^ 2 - n ^ 2) ^ 2 := by
  grind

/-- The energy difference in units of ħ²/(2ML²), π²(m² − n²), times the square of the dipole element's magnitude in units of L, 8nm/(π²(m² − n²)²), equals the oscillator strength (64/π²) n²m²/(m² − n²)³. -/
theorem oscillator_strength_from_energy_and_dipole (n m : ℝ) (hn : 0 < n) (hm : 0 < m) (hne : π ^ 2 * (m ^ 2 - n ^ 2) ^ 2 ≠ 0)
    (hne1 : (m ^ 2 - n ^ 2) ^ 3 ≠ 0) :
    π ^ 2 * (m ^ 2 - n ^ 2) * (8 * n * m / (π ^ 2 * (m ^ 2 - n ^ 2) ^ 2)) ^ 2 = 64 / π ^ 2 * n ^ 2 * m ^ 2 / (m ^ 2 - n ^ 2) ^ 3 := by
  field_simp
  ring

/-- For a transition from the ground subband (n = 1), the oscillator strength divided by 64/π² is m²/(m² − 1)³, and this equals 1/(m² − 1)² + 1/(m² − 1)³. -/
theorem ground_subband_strength_as_sum (m : ℝ) (hm : 0 < m) (hne : (m ^ 2 - 1) ^ 3 ≠ 0) (hne1 : (m ^ 2 - 1) ^ 2 ≠ 0) :
    m ^ 2 / (m ^ 2 - 1) ^ 3 = 1 / (m ^ 2 - 1) ^ 2 + 1 / (m ^ 2 - 1) ^ 3 := by
  field_simp
  ring

end StepsToTheDipoleElementsAnd
